import Mathlib

/-!
# Midpoint of the Hermite remainder factor between two images on a minimum-energy path

The energy along a minimum-energy path is assumed to be four times continuously differentiable in the arc length, and the energy and its slope are known exactly at discrete images on the path. Between two neighbouring images the energy is approximated by the cubic that matches both energies and both slopes. Here w > 0 is the arc-length spacing between the two images and s is the arc length measured from the first, so the images lie at s = 0 and s = w, with the midpoint at s = w/2. By Hermite's remainder theorem, the energy minus the cubic equals the factor s²(s − w)² times one twenty-fourth of the fourth arc-length derivative of the energy at some point of the interval. The theorems concern this factor, which enters the error bound for the interpolated energy barrier.
-/

open Real

namespace MidpointOfTheHermiteRemainderFactor

/-- The derivative of the Hermite remainder factor s²(s − w)² with respect to s vanishes at s = w/2, midway between the two images. -/
theorem remainder_factor_stationary_at_midpoint (w : ℝ) (hw : 0 < w) :
    deriv (fun s ↦ s ^ 2 * (s - w) ^ 2) (w / 2) = 0 := by
  have hder : HasDerivAt (fun s ↦ s ^ 2 * (s - w) ^ 2) _ (w / 2) :=
    ((hasDerivAt_id' _).fun_pow 2).fun_mul (((hasDerivAt_id' _).sub_const w).fun_pow 2)
  rw [hder.deriv]
  ring

/-- At the midpoint s = w/2, the Hermite remainder factor s²(s − w)² equals w⁴/16. -/
theorem remainder_factor_value_at_midpoint (w : ℝ) (hw : 0 < w) :
    (w / 2) ^ 2 * (w / 2 - w) ^ 2 = w ^ 4 / 16 := by
  ring

end MidpointOfTheHermiteRemainderFactor
